import Mathlib

/-!
# Steady coverage and reaction orders in SiO₂ etching with CFx radicals

SiO₂ is etched through adsorbed CFx radicals covering a fraction θ of the surface sites. Radicals arrive with flux x and stick to empty sites with probability s. Ar⁺ ions arrive with flux y, each removing Y formula units from a covered site; each such unit consumes b radicals. Without thermal steps, th1 is the steady coverage.

A second model adds thermal desorption at rate Lθ and has no etching of empty sites. Its steady etch rate (formula units per area and time) is R2 = Y·y·s·x/D2, where D2 = s·x + b·Y·y + L. In a third, thermal etching consuming radicals at rate Hθ replaces ion etching and desorption, giving R2b = s·x·H/(b·(s·x + H)).

These rates are taken as given. All parameters are positive. A rate R has logarithmic sensitivity (k/R)·∂R/∂k to a parameter k, called the reaction order when k is a flux.
-/

open Real

namespace SteadyCoverageAndReactionOrdersIn

/-- At the coverage th1 = s·x/(s·x + b·Y·y), radicals adsorb on empty sites at the same rate as ion etching consumes them. -/
theorem coverage_balances_adsorption_and_ion_consumption (x y s b Y th1 : ℝ) (hx : 0 < x) (hy : 0 < y) (hs : 0 < s) (hb : 0 < b) (hY : 0 < Y)
    (eth1 : th1 = s * x / (s * x + b * Y * y)) :
    s * x * (1 - th1) = b * Y * y * th1 := by
  subst eth1
  field_simp
  ring

/-- For ion etching with thermal desorption, the reaction order of the etch rate R2 in the CFx flux x is (b·Y·y + L)/D2. -/
theorem radical_order_with_desorption (x y s b Y L D2 R2 : ℝ) (hx : 0 < x) (hy : 0 < y) (hs : 0 < s) (hb : 0 < b) (hY : 0 < Y)
    (hL : 0 < L) (eD2 : D2 = s * x + b * Y * y + L) (eR2 : R2 = Y * y * s * x / D2) :
    x * deriv (fun x ↦ Y * y * s * x / (s * x + b * Y * y + L)) x / R2 = (b * Y * y + L) / D2 := by
  subst eR2 eD2
  have hder : HasDerivAt (fun x ↦ Y * y * s * x / (s * x + b * Y * y + L)) _ x :=
    ((hasDerivAt_id' _).const_mul (Y * y * s)).fun_div ((((hasDerivAt_id' _).const_mul s).add_const (b * Y * y)).add_const L) (by positivity)
  rw [hder.deriv]
  field_simp
  ring

/-- For ion etching with thermal desorption, the reaction order of the etch rate R2 in the Ar⁺ flux y is (s·x + L)/D2. -/
theorem ion_order_with_desorption (x y s b Y L D2 R2 : ℝ) (hx : 0 < x) (hy : 0 < y) (hs : 0 < s) (hb : 0 < b) (hY : 0 < Y)
    (hL : 0 < L) (eD2 : D2 = s * x + b * Y * y + L) (eR2 : R2 = Y * y * s * x / D2) :
    y * deriv (fun y ↦ Y * y * s * x / (s * x + b * Y * y + L)) y / R2 = (s * x + L) / D2 := by
  subst eR2 eD2
  have hder : HasDerivAt (fun y ↦ Y * y * s * x / (s * x + b * Y * y + L)) _ y :=
    ((((hasDerivAt_id' _).const_mul Y).mul_const s).mul_const x).fun_div ((((hasDerivAt_id' _).const_mul (b * Y)).const_add (s * x)).add_const L) (by positivity)
  rw [hder.deriv]
  field_simp
  ring

/-- The logarithmic sensitivity of the etch rate R2 to the thermal desorption constant L is −L/D2. -/
theorem sensitivity_to_desorption_constant (x y s b Y L D2 R2 : ℝ) (hx : 0 < x) (hy : 0 < y) (hs : 0 < s) (hb : 0 < b) (hY : 0 < Y)
    (hL : 0 < L) (eD2 : D2 = s * x + b * Y * y + L) (eR2 : R2 = Y * y * s * x / D2) :
    L * deriv (fun L ↦ Y * y * s * x / (s * x + b * Y * y + L)) L / R2 = (-L) / D2 := by
  subst eR2 eD2
  have hder : HasDerivAt (fun L ↦ Y * y * s * x / (s * x + b * Y * y + L)) _ L :=
    (hasDerivAt_const _ (Y * y * s * x)).fun_div ((hasDerivAt_id' _).const_add (s * x + b * Y * y)) (by positivity)
  rw [hder.deriv]
  field_simp
  ring

/-- For thermal etching, the reaction order of the etch rate R2b in the CFx flux x is H/(s·x + H). -/
theorem radical_order_in_thermal_etching (x s b H R2b : ℝ) (hx : 0 < x) (hs : 0 < s) (hb : 0 < b) (hH : 0 < H)
    (eR2b : R2b = s * x * H / (b * (s * x + H))) :
    x * deriv (fun x ↦ s * x * H / (b * (s * x + H))) x / R2b = H / (s * x + H) := by
  subst eR2b
  have hder : HasDerivAt (fun x ↦ s * x * H / (b * (s * x + H))) _ x :=
    (((hasDerivAt_id' _).const_mul s).mul_const H).fun_div ((((hasDerivAt_id' _).const_mul s).add_const H).const_mul b) (by positivity)
  rw [hder.deriv]
  field_simp
  ring

/-- The logarithmic sensitivity of the etch rate R2b to the thermal etching constant H is s·x/(s·x + H). -/
theorem sensitivity_to_thermal_etching_constant (x s b H R2b : ℝ) (hx : 0 < x) (hs : 0 < s) (hb : 0 < b) (hH : 0 < H)
    (eR2b : R2b = s * x * H / (b * (s * x + H))) :
    H * deriv (fun H ↦ s * x * H / (b * (s * x + H))) H / R2b = s * x / (s * x + H) := by
  subst eR2b
  have hder : HasDerivAt (fun H ↦ s * x * H / (b * (s * x + H))) _ H :=
    ((hasDerivAt_id' _).const_mul (s * x)).fun_div (((hasDerivAt_id' _).const_add (s * x)).const_mul b) (by positivity)
  rw [hder.deriv]
  field_simp
  ring

end SteadyCoverageAndReactionOrdersIn
